import Mathlib

/-!
# Drift and branching in importance-sampled diffusion Monte Carlo

For H = −D∇² + V, a positive guide ψ_T = exp(U) defines the drift v = 2D∇U and local energy E_L = (Hψ_T)/ψ_T. In imaginary time τ, the walker density f = ψ_Tψ obeys ∂f/∂τ = D∇²f − ∇·(vf) − (E_L − E_T)f.

Dc is D = ħ²/(2m), t the duration of a Brownian step, Xs one Cartesian component of that step, and Gu the same component of ∇U at its start.

The remaining theorems concern one electron bound to a donor, in effective atomic units: D = 1/2, V = −1/r, with r the electron–donor distance. The guide exp(−zt·r) has decay constant zt > 0. Taken as given are the radial drift velocity −zt, the local energy ELd = −zt²/2 + (zt − 1)/r, and fd = exp(−(1 + zt)r), guide times ground state, unnormalized. tdrift is −∇·(vf)/f for f = fd; ET is the constant trial energy E_T.
-/

open Real

namespace DriftAndBranchingInImportanceSampled

/-- In one coordinate, the exponent −Xs²/(4·Dc·t) of a free Brownian step plus the reweighting terms Gu·Xs − Dc·t·Gu² equals the exponent of a Gaussian of the same width centred at 2·Dc·t·Gu, the drift velocity times the duration. -/
theorem reweighted_step_exponent_completes_square (Dc t Xs Gu : ℝ) (hDc : 0 < Dc) (ht : 0 < t) :
    (-Xs ^ 2) / (4 * Dc * t) + Gu * Xs - Dc * t * Gu ^ 2 = (-(Xs - 2 * Dc * t * Gu) ^ 2) / (4 * Dc * t) := by
  field_simp
  ring

/-- For the density fd = exp(−(1 + zt)r) and an inward drift of speed zt, minus the divergence of the radial drift current, divided by fd, equals −zt(1 + zt) + 2·zt/r. -/
theorem donor_drift_term_over_density (r zt fd tdrift : ℝ) (hr : 0 < r) (hzt : 0 < zt) (efd : fd = exp ((-(1 + zt)) * r))
    (etdrift : tdrift = (-deriv (fun r ↦ (-zt) * r ^ 2 * exp ((-(1 + zt)) * r)) r) / (r ^ 2 * fd)) :
    tdrift = (-zt) * (1 + zt) + 2 * zt / r := by
  subst etdrift efd
  have hder : HasDerivAt (fun r ↦ (-zt) * r ^ 2 * exp ((-(1 + zt)) * r)) _ r :=
    (((hasDerivAt_id' _).fun_pow 2).const_mul (-zt)).fun_mul ((hasDerivAt_id' _).const_mul (-(1 + zt))).exp
  rw [hder.deriv]
  field_simp
  ring

/-- With the local energy ELd = −zt²/2 + (zt − 1)/r, the branching term divided by the density, −(ELd − ET), equals zt²/2 + ET − (zt − 1)/r. -/
theorem donor_branching_term_over_density (ET r zt ELd : ℝ) (hr : 0 < r) (hzt : 0 < zt) (eELd : ELd = (-zt ^ 2) / 2 + (zt - 1) / r) :
    -(ELd - ET) = zt ^ 2 / 2 + ET - (zt - 1) / r := by
  subst eELd
  ring

/-- At zt = 1, the local-energy expression −zt²/2 + (zt − 1)/r equals −1/2, the donor's ground-state energy, at every distance r > 0. -/
theorem donor_local_energy_constant_for_exact_guide (r : ℝ) (hr : 0 < r) :
    (-1 ^ 2) / 2 + (1 - 1) / r = (-1) / 2 := by
  ring

end DriftAndBranchingInImportanceSampled
